import Mathlib

/-!
# Energy release rate of a debonding film with a short bonded ligament

A flat elastic film strip (thickness hf, plane-strain modulus Ep, Poisson ratio nu) lies on a shear layer (thickness t, shear modulus mus) over a rigid substrate. It debonds symmetrically from both traction-free edges, leaving −b < x < b bonded. Detached parts slide without friction.

The elastic strain along the strip, ey, is the fixed mismatch strain, positive for a stretched film. Across it, the elastic strain is ex = ey + du/dx, of either sign, where u(x) is the displacement relative to the substrate. The stress across the strip is Ep·(du/dx + e0), with effective mismatch strain e0 = (1+nu)·ey.

With transfer length l = √(Ep·hf·t/mus), equilibrium in the bonded part gives u(x) = −e0·l·sinh(x/l)/cosh(b/l). The energy release rate per front is the layer's shear energy per unit area there, mus·u(b)²/(2t).
-/

open Real

namespace EnergyReleaseRateOfADebonding

/-- For positive nu and ey, at a point where ex is positive, the film's elastic energy density divided by Ep/2, namely ex² + 2·nu·ex·ey + ey², equals (ex + nu·ey)² + (1 − nu²)·ey². -/
theorem energy_density_completed_square (ex ey nu : ℝ) (hex : 0 < ex) (hey : 0 < ey) (hnu : 0 < nu) :
    ex ^ 2 + 2 * nu * ex * ey + ey ^ 2 = (ex + nu * ey) ^ 2 + (1 - nu ^ 2) * ey ^ 2 := by
  ring

/-- The displacement u(x) = −e0·l·sinh(x/l)/cosh(b/l) has du/dx = −e0 at the front x = b, which is the condition of zero stress across the strip there. -/
theorem displacement_gradient_at_front (b l e0 : ℝ) (hb : 0 < b) (hl : 0 < l) (he0 : 0 < e0) :
    deriv (fun x ↦ (-e0) * l * sinh (x / l) / cosh (b / l)) b = -e0 := by
  have hder : HasDerivAt (fun x ↦ (-e0) * l * sinh (x / l) / cosh (b / l)) _ b :=
    (((hasDerivAt_id' _).div_const l).sinh.const_mul ((-e0) * l)).div_const (cosh (b / l))
  rw [hder.deriv]
  field_simp

/-- With mus = Ep·hf·t/l², the layer's shear energy per unit area at the front, mus·u(b)²/(2t), equals ½·Ep·hf·e0²·tanh²(b/l). -/
theorem front_shear_energy_eq_tanh_sq (b l e0 Ep hf t mus : ℝ) (hb : 0 < b) (hl : 0 < l) (he0 : 0 < e0) (hEp : 0 < Ep)
    (hhf : 0 < hf) (ht : 0 < t) (emus : mus = Ep * hf * t / l ^ 2) :
    mus * ((-e0) * l * sinh (b / l) / cosh (b / l)) ^ 2 / (2 * t) = Ep * hf * e0 ^ 2 / 2 * (tanh (b / l)) ^ 2 := by
  subst emus
  rw [Real.tanh_eq_sinh_div_cosh]
  field_simp

end EnergyReleaseRateOfADebonding
